import Mathlib

/-!
# Born cross section and exchange terms in the collision energy loss of an electron

A nonrelativistic electron collides with the electrons of a target, treated in the first Born approximation. M is the electron mass, H the reduced Planck constant ħ, and K = e²/(4πε₀), with e the elementary charge. The incident wave number is k and the momentum transfer is Hq, so the kinetic energy is E = H²k²/(2M) and the recoil energy is ε = H²q²/(2M).

In a hard collision the target electron is taken as free and at rest, and the spins are unpolarised. The slower outgoing electron has energy Q, and t = Q/E, so physically 0 < t ≤ 1/2. Up to a common factor, the direct and exchange amplitudes are d = 1/Q and g = 1/(E − Q). They give the Møller cross section dσ = (πK²/E)(d² + g² − dg) dQ. The function log is the natural logarithm.
-/

open Real

namespace BornCrossSectionAndExchangeTerms

/-- The factor 8πM²K²/(H⁴k²q³), which multiplies the squared form factor in the Born cross section per unit q, equals πK²/(Eε²) times the derivative dε/dq of the recoil energy. -/
theorem born_prefactor_in_terms_of_recoil_energy (M K H k q : ℝ) (hM : 0 < M) (hK : 0 < K) (hH : 0 < H) (hk : 0 < k) (hq : 0 < q) :
    8 * π * M ^ 2 * K ^ 2 / (H ^ 4 * k ^ 2 * q ^ 3) = π * K ^ 2 / (H ^ 2 * k ^ 2 / (2 * M)) / (H ^ 2 * q ^ 2 / (2 * M)) ^ 2 * deriv (fun q ↦ H ^ 2 * q ^ 2 / (2 * M)) q := by
  have hder : HasDerivAt (fun q ↦ H ^ 2 * q ^ 2 / (2 * M)) _ q :=
    (((hasDerivAt_id' _).fun_pow 2).const_mul (H ^ 2)).div_const (2 * M)
  rw [hder.deriv]
  field_simp
  ring

/-- Averaging the squared singlet amplitude (d + g)² with weight 1/4 and the squared triplet amplitude (d − g)² with weight 3/4 gives d² + g² − dg. -/
theorem spin_average_of_direct_and_exchange_amplitudes (d g : ℝ) (hd : 0 < d) (hg : 0 < g) :
    (d + g) ^ 2 / 4 + 3 * (d - g) ^ 2 / 4 = d ^ 2 + g ^ 2 - d * g := by
  ring

/-- For 0 < t < 1, the derivative of ln t + 1/(1 − t) + 2 ln(1 − t) with respect to t is 1/t + t/(1 − t)² − 1/(1 − t). This is the Møller energy-loss integrand Q dσ/dt in units of πK²/E. -/
theorem antiderivative_of_moller_energy_loss_integrand (t : ℝ) (ht : 0 < t) (hne : 1 - t ≠ 0) (hne1 : (1 - t) ^ 2 ≠ 0) :
    deriv (fun t ↦ log t + 1 / (1 - t) + 2 * log (1 - t)) t = 1 / t + t / (1 - t) ^ 2 - 1 / (1 - t) := by
  have hder : HasDerivAt (fun t ↦ log t + 1 / (1 - t) + 2 * log (1 - t)) _ t :=
    (((hasDerivAt_id' _).log (by positivity)).fun_add ((hasDerivAt_const _ 1).fun_div ((hasDerivAt_id' _).const_sub 1) hne)).fun_add ((((hasDerivAt_id' _).const_sub 1).log hne).const_mul 2)
  rw [hder.deriv]
  field_simp
  ring

end BornCrossSectionAndExchangeTerms
